import Mathlib

/-!
# Corrosion potential shift under unequal blocking of anodic and cathodic sites

A model metal corrodes at open circuit in a bath containing an amine that blocks fractions θa of the anodic and θc of the cathodic sites. Both reactions obey Tafel laws, with positive anodic and cathodic slopes Aa and Ac (potential per factor e in current). The unblocked fractions are ua = 1 − θa and uc = 1 − θc. Equating the two currents gives the shift of the corrosion potential from that in the amine-free bath: ΔE = b·Λ, where b = Aa·Ac/(Aa + Ac) and Λ = ln(uc/ua).

The neutral amine, at concentration z, adsorbs by independent Langmuir isotherms with binding constants ka (anodic) and kc (cathodic): θa = ka·z/(1 + ka·z) and θc = kc·z/(1 + kc·z). Hence Λ = ln((1 + ka·z)/(1 + kc·z)). In the theorems, log is the natural logarithm.
-/

open Real

namespace CorrosionPotentialShiftUnderUnequalBlocking

/-- At fixed binding constants, the derivative of Λ = ln((1 + ka·z)/(1 + kc·z)) with respect to the logarithm of the neutral amine concentration, z·dΛ/dz, equals the difference of the Langmuir coverages, θa − θc. -/
theorem log_free_site_ratio_concentration_sensitivity_eq_coverage_difference (ka kc z : ℝ) (hka : 0 < ka) (hkc : 0 < kc) (hz : 0 < z) :
    z * deriv (fun z ↦ log ((1 + ka * z) / (1 + kc * z))) z = ka * z / (1 + ka * z) - kc * z / (1 + kc * z) := by
  have hder : HasDerivAt (fun z ↦ log ((1 + ka * z) / (1 + kc * z))) _ z :=
    ((((hasDerivAt_id' _).const_mul ka).const_add 1).fun_div (((hasDerivAt_id' _).const_mul kc).const_add 1) (by positivity)).log (by positivity)
  rw [hder.deriv]
  field_simp

/-- At fixed coverages and anodic Tafel slope, the derivative of the potential shift ΔE with respect to the logarithm of the cathodic Tafel slope, Ac·∂ΔE/∂Ac, equals ΔE times the weight Aa/(Aa + Ac). -/
theorem potential_shift_cathodic_slope_sensitivity_eq_weighted_shift (Aa Ac ua uc : ℝ) (hAa : 0 < Aa) (hAc : 0 < Ac) (hua : 0 < ua) (huc : 0 < uc) :
    Ac * deriv (fun Ac ↦ Aa * Ac / (Aa + Ac) * log (uc / ua)) Ac = Aa / (Aa + Ac) * Aa * Ac / (Aa + Ac) * log (uc / ua) := by
  have hder : HasDerivAt (fun Ac ↦ Aa * Ac / (Aa + Ac) * log (uc / ua)) _ Ac :=
    (((hasDerivAt_id' _).const_mul Aa).fun_div ((hasDerivAt_id' _).const_add Aa) (by positivity)).mul_const (log (uc / ua))
  rw [hder.deriv]
  field_simp
  ring

end CorrosionPotentialShiftUnderUnequalBlocking
